import Mathlib

/-!
# Two nuclei near the united-atom limit: algebraic steps for the electronic energy

Two fixed point nuclei A and B, with charges p and q, stand a small distance R apart and bind electrons (non-relativistic, atomic units). Their distances from the centre of nuclear charge are qR/(p+q) and pR/(p+q). The Hamiltonian is that of the united atom, with charge p+q, plus a perturbation W. The united atom's lowest state ψ₀ in the spin sector considered is assumed to be a non-degenerate, exponentially decaying S state below a gap. To leading order, the first-order energy is proportional to the charge-weighted sum of the squared distances.

For a lower energy bound, a normalised state is written cψ₀ + χ with χ orthogonal to ψ₀. Here x is the norm of the gradient of χ, so x²/2 is its kinetic energy. D1 = D·R^(3/2), with D constant, bounds the coupling: |⟨χ|W|ψ₀⟩| ≤ D1·x. K1 is the positive coefficient of x² in the lower bound.
-/

open Real

namespace TwoNucleiNearTheUnitedAtom

/-- For positive nuclear charges p and q, the squared distances of the nuclei from the centre of charge, in units of R² and weighted by the charges, add up to pq/(p+q). -/
theorem charge_weighted_squared_distances_eq_reduced_charge (p q : ℝ) (hp : 0 < p) (hq : 0 < q) :
    p * (q / (p + q)) ^ 2 + q * (p / (p + q)) ^ 2 = p * q / (p + q) := by
  field_simp
  ring

/-- For positive x, D1 and K1, the kinetic term K1·x² minus the coupling term 2·D1·x of the lower energy bound equals K1·(x − D1/K1)² − D1²/K1. -/
theorem kinetic_minus_coupling_term_completed_square (x D1 K1 : ℝ) (hx : 0 < x) (hD1 : 0 < D1) (hK1 : 0 < K1) :
    K1 * x ^ 2 - 2 * D1 * x = K1 * (x - D1 / K1) ^ 2 - D1 ^ 2 / K1 := by
  field_simp
  ring

end TwoNucleiNearTheUnitedAtom
